import Mathlib

/-!
# Power balance of a purely inductive discharge

A coil carrying a sinusoidal current of peak value I drives a plasma ring as the secondary of a transformer. The electron density n is uniform; capacitive coupling and electron inertia are neglected. The plasma adds to the coil the series resistance R = 2R_m·x/(1 + x²), where x = n/n₀, n₀ is the density at which the ring's resistance equals its reactance, and R_m is the value of R at n = n₀. Averaged over a period, the plasma absorbs the power ½I²R and loses Bn, with B a positive constant.

The symbol u is the current ratio I/I_min, where I_min = √(Bn₀/R_m). In units of Bn₀, the absorbed power is u²x/(1 + x²) and the loss is x. For slow changes of density, with plasma energy Gn and G a positive constant, their difference equals τ·dx/dt, where τ = G/B.
-/

open Real

namespace PowerBalanceOfAPurelyInductive

/-- For x > 0, the relative amount 1 − R/R_m by which the plasma's series resistance falls short of R_m equals (1 − x)²/(1 + x²). -/
theorem resistance_deficit_eq_square_ratio (x : ℝ) (hx : 0 < x) :
    1 - 2 * x / (1 + x ^ 2) = (1 - x) ^ 2 / (1 + x ^ 2) := by
  field_simp
  ring

/-- For u > 0, the absorbed power minus the loss vanishes at the normalized density x = √(u² − 1); the identity is written with 1 added to both sides. For u ≤ 1, Lean's square root gives x = 0, the state without plasma. -/
theorem absorbed_power_balances_loss_at_steady_density (u : ℝ) (hu : 0 < u) (hne : 1 + (√(u ^ 2 - 1)) ^ 2 ≠ 0) :
    u ^ 2 * √(u ^ 2 - 1) / (1 + (√(u ^ 2 - 1)) ^ 2) - √(u ^ 2 - 1) + 1 = 1 := by
  grind

/-- For x > 0 and u > 0, the net power gained by the plasma in units of Bn₀, x[u²/(1 + x²) − 1], equals x(u² − 1 − x²)/(1 + x²). -/
theorem net_power_factorization (x u : ℝ) (hx : 0 < x) (hu : 0 < u) :
    x * (u ^ 2 / (1 + x ^ 2) - 1) = x * (u ^ 2 - 1 - x ^ 2) / (1 + x ^ 2) := by
  field_simp
  ring

end PowerBalanceOfAPurelyInductive
